import Mathlib

/-!
# Magnons: a spin pair and the heat capacity of a mode

In a Heisenberg magnet, neighbouring spins are coupled through the product Sᵢ·Sⱼ, with spin operators in units of ħ. Magnons are described by bosons that lower the spins from the aligned state. To second order in the boson operators, a ferromagnetic bond has Sᵢ·Sⱼ ≃ s² − s(aᵢ†aᵢ + aⱼ†aⱼ) + s(aᵢ†aⱼ + aⱼ†aᵢ), where s is the spin quantum number of each site. The first theorem concerns a single pair of such spins.

The second concerns one magnon mode in thermal equilibrium, with Bose occupation and zero chemical potential. Here en is the energy of one magnon in the mode, independent of temperature, and tau is the thermal energy k_B·T. The mean energy of the mode is en / (exp(en/tau) − 1), and its derivative with respect to tau is the heat capacity of the mode in units of k_B.
-/

open Real

namespace MagnonsASpinPairAndThe

/-- For two spins s coupled to total spin 2s − 1, the value of Sᵢ·Sⱼ given by the total-spin formula is s² − s − s. This is the value of the second-order boson expression for one magnon shared antisymmetrically by the two sites. -/
theorem pair_spin_product_eq_one_magnon_value (s : ℝ) (hs : 0 < s) :
    ((2 * s - 1) * (2 * s) - 2 * s * (s + 1)) / 2 = s ^ 2 - s - s := by
  ring

/-- The derivative of the mean energy of a magnon mode with respect to the thermal energy tau is x²eˣ/(eˣ − 1)², with x = en/tau. -/
theorem deriv_mean_mode_energy_wrt_thermal_energy (en tau : ℝ) (hen : 0 < en) (htau : 0 < tau) (hne : exp (en / tau) - 1 ≠ 0)
    (hne1 : (exp (en / tau) - 1) ^ 2 ≠ 0) :
    deriv (fun tau ↦ en / (exp (en / tau) - 1)) tau = (en / tau) ^ 2 * exp (en / tau) / (exp (en / tau) - 1) ^ 2 := by
  have hder : HasDerivAt (fun tau ↦ en / (exp (en / tau) - 1)) _ tau :=
    (hasDerivAt_const _ en).fun_div (((hasDerivAt_const _ en).fun_div (hasDerivAt_id' _) (by positivity)).exp.sub_const 1) hne
  rw [hder.deriv]
  ring

end MagnonsASpinPairAndThe
